import Mathlib

/-!
# Arsenic enrichment in an oxidising polysilicon film

A polysilicon film with a sealed bottom, initially uniformly doped with arsenic, is oxidised from the top. Arsenic in the oxide is immobile. The film has initial thickness w0 and remaining thickness w; bb is the silicon thickness consumed per unit oxide thickness, and mm the constant silicon-to-oxide concentration ratio at the interface. If the film stays uniform, its concentration relative to the initial one is (w0/w)^g, with g = 1 − 1/(bb·mm); this is the power law.

For fast but finite diffusion, u is the constant rate −dw/dt at which the film thins, and s is the reciprocal of the constant effective diffusivity. The mean concentration is then taken as the power-law value times exp(−g(1 − g)u(w0 − w)s/3), and the interface concentration as the mean times 1 + g·u·w·s/3.
-/

open Real

namespace ArsenicEnrichmentInAnOxidisingPolysilicon

/-- Under the power law, the logarithm of the arsenic content per area (relative to the initial concentration) has the derivative 1/(bb·mm·w) with respect to the remaining thickness w. -/
theorem deriv_log_arsenic_content_of_uniform_film (w w0 bb mm : ℝ) (hw : 0 < w) (hw0 : 0 < w0) (hbb : 0 < bb) (hmm : 0 < mm) :
    deriv (fun w ↦ log w + (1 - 1 / (bb * mm)) * log (w0 / w)) w = 1 / (bb * mm * w) := by
  have hder : HasDerivAt (fun w ↦ log w + (1 - 1 / (bb * mm)) * log (w0 / w)) _ w :=
    ((hasDerivAt_id' _).log (by positivity)).fun_add ((((hasDerivAt_const _ w0).fun_div (hasDerivAt_id' _) (by positivity)).log (by positivity)).const_mul (1 - 1 / (bb * mm)))
  rw [hder.deriv]
  field_simp
  ring

/-- The ratio of the interface concentration to its power-law value has, at s = 0, the derivative (g·u/3)·(w − (1 − g)(w0 − w)) with respect to the reciprocal diffusivity s. -/
theorem first_order_diffusion_correction_at_interface (w w0 u g : ℝ) (hw : 0 < w) (hw0 : 0 < w0) (hu : 0 < u) (hg : 0 < g) :
    deriv (fun s ↦ exp ((-g) * (1 - g) * u * (w0 - w) * s / 3) * (1 + g * u * w * s / 3)) 0 = g * u / 3 * (w - (1 - g) * (w0 - w)) := by
  have hder : HasDerivAt (fun s ↦ exp ((-g) * (1 - g) * u * (w0 - w) * s / 3) * (1 + g * u * w * s / 3)) _ 0 :=
    (((hasDerivAt_id' _).const_mul ((-g) * (1 - g) * u * (w0 - w))).div_const 3).exp.fun_mul ((((hasDerivAt_id' _).const_mul (g * u * w)).div_const 3).const_add 1)
  rw [hder.deriv]
  simp
  ring

end ArsenicEnrichmentInAnOxidisingPolysilicon
